import Mathlib

/-!
# Response of a vacuum chamber to a leak sprayed with tracer gas

A leak sprayed with tracer gas admits the constant throughput Ql (pressure times volume per time) into an isothermal chamber of volume Vc, pumped with effective speed Sc at its port. The tracer is an ideal gas of uniform partial pressure; walls and line store none, and none returns from the pump. The detector instantly reads the outgoing throughput, Sc times that pressure.

At time t into the spray, prise is the tracer pressure in an initially clean chamber, and rleft is the reading when the spray starts at a leftover reading A. The variable x is the spray duration divided by the time constant Vc/Sc. Starting clean, Ra is the reading at the spray's end and Rb the reading after an equally long pause. In the two sensitivity theorems, A and B instead denote these first and second readings, varied independently.
-/

open Real

namespace ResponseOfAVacuumChamberTo

/-- The tracer pressure prise = (Ql/Sc)(1 − exp(−Sc·t/Vc)) satisfies the balance Vc·d(prise)/dt = Ql − Sc·prise, inflow through the leak minus outflow to the pump. -/
theorem pressure_rise_satisfies_tracer_balance (Ql Vc Sc t prise : ℝ) (hQl : 0 < Ql) (hVc : 0 < Vc) (hSc : 0 < Sc) (ht : 0 < t)
    (eprise : prise = Ql / Sc * (1 - exp ((-Sc) * t / Vc))) :
    Vc * deriv (fun t ↦ Ql / Sc * (1 - exp ((-Sc) * t / Vc))) t = Ql - Sc * prise := by
  subst eprise
  have hder : HasDerivAt (fun t ↦ Ql / Sc * (1 - exp ((-Sc) * t / Vc))) _ t :=
    ((((hasDerivAt_id' _).const_mul (-Sc)).div_const Vc).exp.const_sub 1).const_mul (Ql / Sc)
  rw [hder.deriv]
  field_simp
  ring

/-- For x > 0, the factor (1 − exp(−x))/x, through which the pressure at the end of the spray depends on the pumping speed, has the derivative ((1 + x)·exp(−x) − 1)/x² with respect to x. -/
theorem derivative_of_pressure_signal_factor (x : ℝ) (hx : 0 < x) :
    deriv (fun x ↦ (1 - exp (-x)) / x) x = ((1 + x) * exp (-x) - 1) / x ^ 2 := by
  have hder : HasDerivAt (fun x ↦ (1 - exp (-x)) / x) _ x :=
    ((hasDerivAt_id' _).fun_neg.exp.const_sub 1).fun_div (hasDerivAt_id' _) (by positivity)
  rw [hder.deriv]
  ring

/-- The reading rleft = Ql − (Ql − A)·exp(−Sc·t/Vc), which starts from the leftover reading A, satisfies (Vc/Sc)·d(rleft)/dt = Ql − rleft. -/
theorem reading_with_leftover_satisfies_response_equation (Ql Vc Sc t A rleft : ℝ) (hQl : 0 < Ql) (hVc : 0 < Vc) (hSc : 0 < Sc) (ht : 0 < t)
    (hA : 0 < A) (erleft : rleft = Ql - (Ql - A) * exp ((-Sc) * t / Vc)) :
    Vc / Sc * deriv (fun t ↦ Ql - (Ql - A) * exp ((-Sc) * t / Vc)) t = Ql - rleft := by
  subst erleft
  have hder : HasDerivAt (fun t ↦ Ql - (Ql - A) * exp ((-Sc) * t / Vc)) _ t :=
    ((((hasDerivAt_id' _).const_mul (-Sc)).div_const Vc).exp.const_mul (Ql - A)).const_sub Ql
  rw [hder.deriv]
  field_simp
  ring

/-- The reading Ra = Ql·(1 − exp(−x)) at the end of the spray and the reading Rb = Ra·exp(−x) after an equally long pause give the leak throughput as Ra²/(Ra − Rb) = Ql. -/
theorem leak_throughput_from_two_readings (Ql x Ra Rb : ℝ) (hQl : 0 < Ql) (hx : 0 < x) (hne : Ra - Rb ≠ 0)
    (eRa : Ra = Ql * (1 - exp (-x))) (eRb : Rb = Ra * exp (-x)) :
    Ra ^ 2 / (Ra - Rb) = Ql := by
  subst eRb eRa
  grind

/-- For distinct positive readings A and B, the relative sensitivity of the leak estimate A²/(A − B) to the first reading, A·∂/∂A of its logarithm, equals (1 − 2B/A)/(1 − B/A). -/
theorem leak_estimate_sensitivity_to_first_reading (A B : ℝ) (hA : 0 < A) (hB : 0 < B) (hne : A - B ≠ 0) (hne1 : 1 - B / A ≠ 0) :
    A * deriv (fun A ↦ log (A ^ 2 / (A - B))) A = (1 - 2 * B / A) / (1 - B / A) := by
  have hder : HasDerivAt (fun A ↦ log (A ^ 2 / (A - B))) _ A :=
    (((hasDerivAt_id' _).fun_pow 2).fun_div ((hasDerivAt_id' _).sub_const B) hne).log (by positivity)
  rw [hder.deriv]
  field_simp
  ring

/-- For distinct positive readings A and B, the relative sensitivity of the leak estimate A²/(A − B) to the second reading, B·∂/∂B of its logarithm, equals (B/A)/(1 − B/A). -/
theorem leak_estimate_sensitivity_to_second_reading (A B : ℝ) (hA : 0 < A) (hB : 0 < B) (hne : A - B ≠ 0) (hne1 : 1 - B / A ≠ 0) :
    B * deriv (fun B ↦ log (A ^ 2 / (A - B))) B = B / A / (1 - B / A) := by
  have hder : HasDerivAt (fun B ↦ log (A ^ 2 / (A - B))) _ B :=
    ((hasDerivAt_const _ (A ^ 2)).fun_div ((hasDerivAt_id' _).const_sub A) hne).log (by positivity)
  rw [hder.deriv]
  field_simp
  ring

end ResponseOfAVacuumChamberTo
